import Mathlib

/-!
# Nitrogen pairs in GaP as point interactions: two derivatives of the bound-state condition

Nitrogen atoms in GaP are modelled as identical zero-range centres of scattering length a, acting on one electron in an isotropic parabolic band of mass m. The premise is that the ground state of a pair with separation L and binding energy E = ħ²κ²/(2m) obeys 1/a = κ − exp(−κL)/L. The decay constant κ is written kap.

For two pairs with separations L₁, L₂ and binding energies E₁, E₂, put p = L₂/L₁ and tau = √(E₂/E₁). If both pairs share m and a, then κ₁L₁ is a zero of g(x) = (1 − tau)·x − exp(−x) + exp(−p·tau·x)/p, where x is a trial value of κ₁L₁.

At fixed L, small errors propagate as δ(1/a) = D·δκ/κ, where D is κ times the derivative of 1/a with respect to κ. All variables in the theorems are positive reals.
-/

open Real

namespace NitrogenPairsInGapAsPoint

/-- The function g, whose vanishing expresses that two pairs give the same scattering length, has the derivative g′(x) = 1 − tau + exp(−x) − tau·exp(−p·tau·x) at fixed p and tau. -/
theorem deriv_two_pair_matching_function (x p tau : ℝ) (hx : 0 < x) (hp : 0 < p) (htau : 0 < tau) :
    deriv (fun x ↦ (1 - tau) * x - exp (-x) + exp ((-p) * tau * x) / p) x = 1 - tau + exp (-x) - tau * exp ((-p) * tau * x) := by
  have hder : HasDerivAt (fun x ↦ (1 - tau) * x - exp (-x) + exp ((-p) * tau * x) / p) _ x :=
    (((hasDerivAt_id' _).const_mul (1 - tau)).fun_sub (hasDerivAt_id' _).fun_neg.exp).fun_add (((hasDerivAt_id' _).const_mul ((-p) * tau)).exp.div_const p)
  rw [hder.deriv]
  field_simp
  ring

/-- At fixed separation L, κ times the derivative with respect to κ of the ground-state expression κ − exp(−κL)/L for 1/a equals κ·(1 + exp(−κL)). This is the error-propagation coefficient D. -/
theorem inverse_scattering_length_sensitivity_to_decay_constant (kap L : ℝ) (hkap : 0 < kap) (hL : 0 < L) :
    kap * deriv (fun kap ↦ kap - exp ((-kap) * L) / L) kap = kap * (1 + exp ((-kap) * L)) := by
  have hder : HasDerivAt (fun kap ↦ kap - exp ((-kap) * L) / L) _ kap :=
    (hasDerivAt_id' _).fun_sub (((hasDerivAt_id' _).fun_neg.mul_const L).exp.div_const L)
  rw [hder.deriv]
  field_simp
  ring

end NitrogenPairsInGapAsPoint
